import Mathlib

/-!
# The series rate law for glass etching with unequal removal frequencies

Glass etches as independent surface sites are fluorinated (frequency fa) and then removed (frequency fb, for a mixed glass the bulk mean). A uniform glass has steady velocity proportional to fa·fb/(fa + fb) and fluorinated coverage fa/(fa + fb). With independently drawn classes of removal frequency k, the velocity is proportional to 1/(1/fa + ⟨1/k⟩), brackets denoting bulk averages. In the velocity ratio, dd is fb·⟨1/k⟩ − 1, the relative excess of the mean removal time; in the two expansion identities, it is one class's relative departure k/fb − 1. For two classes, p and 1 − p are their fractions, and ep is their frequency difference (first minus second) divided by fb. In a model borophosphosilicate glass, each of a silicon unit's four neighbours is independently a dopant with probability y, and each dopant neighbour multiplies the removal frequency by w.
-/

open Real

namespace TheSeriesRateLawForGlass

/-- For a uniform glass, the logarithmic sensitivity of the etch velocity to the removal frequency fb equals the fluorinated coverage fa/(fa + fb). -/
theorem removal_sensitivity_eq_coverage (fa fb : ℝ) (hfa : 0 < fa) (hfb : 0 < fb) :
    fb * deriv (fun fb ↦ log (fa * fb / (fa + fb))) fb = fa / (fa + fb) := by
  have hder : HasDerivAt (fun fb ↦ log (fa * fb / (fa + fb))) _ fb :=
    (((hasDerivAt_id' _).const_mul fa).fun_div ((hasDerivAt_id' _).const_add fa) (by positivity)).log (by positivity)
  rw [hder.deriv]
  field_simp
  ring

/-- For a uniform glass, the logarithmic sensitivity of the etch velocity to the fluorination frequency fa equals one minus the fluorinated coverage. -/
theorem fluorination_sensitivity_eq_one_sub_coverage (fa fb : ℝ) (hfa : 0 < fa) (hfb : 0 < fb) :
    fa * deriv (fun fa ↦ log (fa * fb / (fa + fb))) fa = 1 - fa / (fa + fb) := by
  have hder : HasDerivAt (fun fa ↦ log (fa * fb / (fa + fb))) _ fa :=
    (((hasDerivAt_id' _).mul_const fb).fun_div ((hasDerivAt_id' _).add_const fb) (by positivity)).log (by positivity)
  rw [hder.deriv]
  field_simp

/-- Lengthening the mean removal time from 1/fb to (1 + dd)/fb, with dd > 0, divides the series-law velocity by 1 + θ₀·dd, where θ₀ = fa/(fa + fb) is the coverage of the uniform glass. -/
theorem velocity_ratio_from_excess_removal_time (fa fb dd : ℝ) (hfa : 0 < fa) (hfb : 0 < fb) (hdd : 0 < dd) :
    (1 / fa + 1 / fb) / (1 / fa + (1 + dd) / fb) = 1 / (1 + fa / (fa + fb) * dd) := by
  field_simp
  ring

/-- For a class whose removal frequency exceeds the mean by the fraction dd > 0, the relative removal time 1/(1 + dd) equals 1 − dd plus the remainder dd²/(1 + dd). -/
theorem relative_removal_time_expansion (dd : ℝ) (hdd : 0 < dd) :
    1 / (1 + dd) = 1 - dd + dd ^ 2 / (1 + dd) := by
  field_simp
  ring

/-- For a relative departure dd > 0, the remainder dd²/(1 + dd) of the relative removal time equals dd² minus dd³/(1 + dd). -/
theorem removal_time_remainder_expansion (dd : ℝ) (hdd : 0 < dd) :
    dd ^ 2 / (1 + dd) = dd ^ 2 - dd ^ 3 / (1 + dd) := by
  field_simp
  ring

/-- For two classes with fractions p and 1 − p and removal frequencies fb·(1 + ep·(1 − p)) and fb·(1 − ep·p), the ratio of the velocity to that of the uniform glass has zero derivative with respect to ep at ep = 0. -/
theorem two_class_velocity_ratio_has_no_linear_term (fa fb p : ℝ) (hfa : 0 < fa) (hfb : 0 < fb) (hp : 0 < p)
    (hne : 1 / fa + p / (fb * (1 + 0 * (1 - p))) + (1 - p) / (fb * (1 - 0 * p)) ≠ 0)
    (hne1 : fb * (1 + 0 * (1 - p)) ≠ 0) (hne2 : fb * (1 - 0 * p) ≠ 0) :
    1 + deriv (fun ep ↦ (1 / fa + 1 / fb) / (1 / fa + p / (fb * (1 + ep * (1 - p))) + (1 - p) / (fb * (1 - ep * p)))) 0 = 1 := by
  have hder : HasDerivAt (fun ep ↦ (1 / fa + 1 / fb) / (1 / fa + p / (fb * (1 + ep * (1 - p))) + (1 - p) / (fb * (1 - ep * p)))) _ 0 :=
    (hasDerivAt_const _ (1 / fa + 1 / fb)).fun_div ((((hasDerivAt_const _ p).fun_div ((((hasDerivAt_id' _).mul_const (1 - p)).const_add 1).const_mul fb) (by positivity)).const_add (1 / fa)).fun_add ((hasDerivAt_const _ (1 - p)).fun_div ((((hasDerivAt_id' _).mul_const p).const_sub 1).const_mul fb) (by positivity))) (by positivity)
  rw [hder.deriv]
  ring

/-- The model glass's expression for ⟨k²⟩/⟨k⟩², namely (1 − y + y·w²)⁴/(1 − y + y·w)⁸, equals [1 + y(1 − y)(w − 1)²/(1 − y + y·w)²]⁴. -/
theorem doped_glass_relative_second_moment (w y : ℝ) (hw : 0 < w) (hy : 0 < y) (hne : (1 - y + y * w) ^ 8 ≠ 0)
    (hne1 : (1 - y + y * w) ^ 2 ≠ 0) :
    (1 - y + y * w ^ 2) ^ 4 / (1 - y + y * w) ^ 8 = (1 + y * (1 - y) * (w - 1) ^ 2 / (1 - y + y * w) ^ 2) ^ 4 := by
  grind

/-- The model glass's expression for the mean removal frequency times the mean removal time, (1 − y + y·w)⁴·(1 − y + y/w)⁴, equals [1 + y(1 − y)(w − 1)²/w]⁴. -/
theorem doped_glass_mean_frequency_times_mean_time (w y : ℝ) (hw : 0 < w) (hy : 0 < y) :
    (1 - y + y * w) ^ 4 * (1 - y + y / w) ^ 4 = (1 + y * (1 - y) * (w - 1) ^ 2 / w) ^ 4 := by
  field_simp
  ring

/-- The mean acceleration factor per neighbour, 1 − y + y·w, minus √w factorises as (√w − 1)·(y·√w − (1 − y)). -/
theorem mean_neighbour_factor_sub_sqrt_factorization (w y : ℝ) (hw : 0 < w) (hy : 0 < y) :
    1 - y + y * w - √w = (√w - 1) * (y * √w - (1 - y)) := by
  grind

/-- Weighting the dopant probability y by the lifetime factor 1/w and normalising gives y/(y + w·(1 − y)). -/
theorem lifetime_weighted_dopant_probability (w y : ℝ) (hw : 0 < w) (hy : 0 < y) (hne : 1 - y + y / w ≠ 0)
    (hne1 : y + w * (1 - y) ≠ 0) :
    y / w / (1 - y + y / w) = y / (y + w * (1 - y)) := by
  grind

end TheSeriesRateLawForGlass
